import Mathlib

/-!
# Polymer and solvent profiles in a drying block copolymer film

A block copolymer film swollen with one solvent dries on a flat, impermeable substrate. Volumes add on mixing, the polymer does not evaporate, and the mutual diffusivity Ds is constant. The solvent volume lost per unit area and time is ep·Ds divided by the current thickness, with the drying number ep constant. The thickness is H0 at time zero and hs = √(H0² − 2·ep·Ds·t) at time t. The height z is measured from the substrate, and x = z/hs is the relative height. The polymer volume fraction is (P/hs)·exp(ep·z²/(2·hs²)), where the constant length P is the polymer fraction at the substrate times the thickness. The scaled solvent excess is the solvent fraction at x minus that at the free surface, divided by the polymer fraction at the free surface. It equals 1 − exp(−(ep/2)(1 − x²)).
-/

open Real

namespace PolymerAndSolventProfilesInA

/-- For the exponential polymer profile, the diffusivity times the gradient of the polymer fraction at the free surface equals the solvent volume flux lost there times the polymer fraction at the surface. -/
theorem polymer_profile_satisfies_free_surface_condition (t H0 Ds P ep hs : ℝ) (ht : 0 < t) (hH0 : 0 < H0) (hDs : 0 < Ds) (hP : 0 < P)
    (hep : 0 < ep) (hne : √(H0 ^ 2 - 2 * ep * Ds * t) ≠ 0)
    (hne1 : 2 * (√(H0 ^ 2 - 2 * ep * Ds * t)) ^ 2 ≠ 0) (hne2 : hs ≠ 0)
    (ehs : hs = √(H0 ^ 2 - 2 * ep * Ds * t)) :
    Ds * deriv (fun z ↦ P / √(H0 ^ 2 - 2 * ep * Ds * t) * exp (ep * z ^ 2 / (2 * (√(H0 ^ 2 - 2 * ep * Ds * t)) ^ 2))) hs = ep * Ds / hs * (P / √(H0 ^ 2 - 2 * ep * Ds * t) * exp (ep * hs ^ 2 / (2 * (√(H0 ^ 2 - 2 * ep * Ds * t)) ^ 2))) := by
  subst ehs
  have hder : HasDerivAt (fun z ↦ P / √(H0 ^ 2 - 2 * ep * Ds * t) * exp (ep * z ^ 2 / (2 * (√(H0 ^ 2 - 2 * ep * Ds * t)) ^ 2))) _ (√(H0 ^ 2 - 2 * ep * Ds * t)) :=
    ((((hasDerivAt_id' _).fun_pow 2).const_mul ep).div_const (2 * (√(H0 ^ 2 - 2 * ep * Ds * t)) ^ 2)).exp.const_mul (P / √(H0 ^ 2 - 2 * ep * Ds * t))
  rw [hder.deriv]
  grind

/-- The derivative of the scaled solvent excess with respect to the drying number, taken at drying number zero, is the parabola (1 − x²)/2 in the relative height x. -/
theorem deriv_scaled_solvent_excess_at_zero_drying_number (x : ℝ) (hx : 0 < x) :
    deriv (fun ep ↦ 1 - exp ((-ep) / 2 * (1 - x ^ 2))) 0 = (1 - x ^ 2) / 2 := by
  have hder : HasDerivAt (fun ep ↦ 1 - exp ((-ep) / 2 * (1 - x ^ 2))) _ 0 :=
    (((hasDerivAt_id' _).fun_neg.div_const 2).mul_const (1 - x ^ 2)).exp.const_sub 1
  rw [hder.deriv]
  simp
  ring

end PolymerAndSolventProfilesInA
